import Mathlib

/-!
# Lengthening factor of a one-loop pulse stretcher

A beam splitter reflects part of a laser pulse directly to the output and sends the rest into a delay loop. At each return, the splitter transmits part of the light to the output and reflects the rest into the loop again. Splitter and loop are lossless, the loop preserves the pulse shape, and successive replicas do not overlap. R is the power reflectivity of the splitter, the same from both sides. Fac is the factor by which the stretcher multiplies the time-integral-square duration (∫P dt)²/∫P² dt, where P is the pulse power and t the time. The closed form Fac = (1 + R)/(1 − 3R + 4R²) is taken as given.
-/

open Real

namespace LengtheningFactorOfAOneLoop

/-- The reciprocal of the lengthening factor is the square of the splitter reflectivity R plus (1 − R)³/(1 + R). -/
theorem inv_lengthening_factor_eq_sum (R Fac : ℝ) (hR : 0 < R) (hne : 1 - 3 * R + 4 * R ^ 2 ≠ 0) (hne1 : Fac ≠ 0)
    (eFac : Fac = (1 + R) / (1 - 3 * R + 4 * R ^ 2)) :
    1 / Fac = R ^ 2 + (1 - R) ^ 3 / (1 + R) := by
  subst eFac
  field_simp
  ring

/-- One minus the reciprocal of the lengthening factor equals 4R(1 − R)/(1 + R), where R is the splitter reflectivity. -/
theorem one_sub_inv_lengthening_factor (R Fac : ℝ) (hR : 0 < R) (hne : 1 - 3 * R + 4 * R ^ 2 ≠ 0) (hne1 : Fac ≠ 0)
    (eFac : Fac = (1 + R) / (1 - 3 * R + 4 * R ^ 2)) :
    1 - 1 / Fac = 4 * R * (1 - R) / (1 + R) := by
  subst eFac
  field_simp
  ring

end LengtheningFactorOfAOneLoop
